import Mathlib

/-!
# Slope of the physisorption potential of methane above platinum

A methane molecule above a flat platinum surface is treated as a point particle, and the metal as a static wall. The potential energy then depends on the height alone: V(z) = A0·exp(−q·z) − C3/z³, with Pauli repulsion as the first term and van der Waals attraction as the second. A0 is the amplitude of the repulsion, q its decay constant (an inverse length), and C3 the coefficient of the attraction; all three are positive. The heights z and z0 are positive and measured from the common reference plane of both terms. The variable u is the dimensionless height q·z.
-/

open Real

namespace SlopeOfThePhysisorptionPotentialOf

/-- The derivative of the potential energy with respect to height, taken at z0, is 3·C3/z0⁴ from the attraction minus q·A0·exp(−q·z0) from the repulsion. -/
theorem slope_of_physisorption_potential (A0 C3 q z0 : ℝ) (hA0 : 0 < A0) (hC3 : 0 < C3) (hq : 0 < q) (hz0 : 0 < z0) :
    deriv (fun z ↦ A0 * exp ((-q) * z) - C3 / z ^ 3) z0 = 3 * C3 / z0 ^ 4 - q * A0 * exp ((-q) * z0) := by
  have hder : HasDerivAt (fun z ↦ A0 * exp ((-q) * z) - C3 / z ^ 3) _ z0 :=
    (((hasDerivAt_id' _).const_mul (-q)).exp.const_mul A0).fun_sub ((hasDerivAt_const _ C3).fun_div ((hasDerivAt_id' _).fun_pow 3) (by positivity))
  rw [hder.deriv]
  field_simp
  ring

/-- The slope of the potential energy at height z is the factor q·A0/(q·z)⁴ times the difference between the constant 3·C3·q³/A0 and the function u⁴·exp(−u) at u = q·z. -/
theorem slope_factored_in_dimensionless_height (z A0 C3 q : ℝ) (hz : 0 < z) (hA0 : 0 < A0) (hC3 : 0 < C3) (hq : 0 < q) :
    deriv (fun z ↦ A0 * exp ((-q) * z) - C3 / z ^ 3) z = q * A0 / (q * z) ^ 4 * (3 * C3 * q ^ 3 / A0 - (q * z) ^ 4 * exp ((-q) * z)) := by
  have hder : HasDerivAt (fun z ↦ A0 * exp ((-q) * z) - C3 / z ^ 3) _ z :=
    (((hasDerivAt_id' _).const_mul (-q)).exp.const_mul A0).fun_sub ((hasDerivAt_const _ C3).fun_div ((hasDerivAt_id' _).fun_pow 3) (by positivity))
  rw [hder.deriv]
  field_simp
  ring

/-- For positive u, the derivative of u⁴·exp(−u) with respect to u is u³·(4 − u)·exp(−u). -/
theorem deriv_of_u_pow_four_mul_exp_neg (u : ℝ) (hu : 0 < u) :
    deriv (fun u ↦ u ^ 4 * exp (-u)) u = u ^ 3 * (4 - u) * exp (-u) := by
  have hder : HasDerivAt (fun u ↦ u ^ 4 * exp (-u)) _ u :=
    ((hasDerivAt_id' _).fun_pow 4).fun_mul (hasDerivAt_id' _).fun_neg.exp
  rw [hder.deriv]
  ring

end SlopeOfThePhysisorptionPotentialOf
